import Mathlib

/-!
# Focal shift, defocus and depth of focus of a zone plate

A thin zone plate with Ns half-period zones, designed for wavelength l0 and focal length fs, is lit at normal incidence by a plane wave of wavelength ls. A substrate lies at distance z; r is a radius on the plate. The refractive index is 1.

In the Fresnel approximation the rim radius is R = √(Ns·l0·fs), the numerical aperture is NA = R/fs, and the first-order focal length is f = l0·fs/ls. The fractional defocus is ε = f/z − 1. The outer zone width is dR/dNs, with Ns treated as continuous. The fractional frequency offset is a = l0/ls − 1, and the fractional gap error b is defined by z = fs·(1 + b).

A corrected plate uses unexpanded distances: its rim lies fs + Ns·l0/2 from the design focus, so its rim ray makes an angle θ with the axis, where cos θ = fs/(fs + Ns·l0/2).
-/

open Real

namespace FocalShiftDefocusAndDepthOf

/-- The first-order focus at wavelength ls is displaced from the design focus by −fs·(ls − l0)/ls. -/
theorem focal_shift_from_wavelength_offset (ls l0 fs : ℝ) (hls : 0 < ls) (hl0 : 0 < l0) (hfs : 0 < fs) :
    l0 * fs / ls - fs = (-fs) * (ls - l0) / ls := by
  field_simp
  ring

/-- The rim path error (R²/2)·(1/z − 1/f), multiplied by the wavenumber 2π/ls, equals the phase π·Ns·ε. -/
theorem rim_phase_error_eq_pi_mul_zones_mul_defocus (z Ns ls l0 fs : ℝ) (hz : 0 < z) (hNs : 0 < Ns) (hls : 0 < ls) (hl0 : 0 < l0)
    (hfs : 0 < fs) :
    2 * π / ls * (Ns * l0 * fs / 2) * (1 / z - ls / (l0 * fs)) = π * Ns * (l0 * fs / (ls * z) - 1) := by
  field_simp

/-- The outer zone width dR/dNs equals R/(2·Ns). -/
theorem outer_zone_width_eq_radius_div_twice_zones (Ns l0 fs : ℝ) (hNs : 0 < Ns) (hl0 : 0 < l0) (hfs : 0 < fs) :
    deriv (fun Ns ↦ √(Ns * l0 * fs)) Ns = √(Ns * l0 * fs) / (2 * Ns) := by
  have hder : HasDerivAt (fun Ns ↦ √(Ns * l0 * fs)) _ Ns :=
    (((hasDerivAt_id' _).mul_const l0).mul_const fs).sqrt (by positivity)
  rw [hder.deriv]
  grind

/-- The outer zone width dR/dNs equals l0/(2·NA), the design wavelength divided by twice the numerical aperture. -/
theorem outer_zone_width_eq_wavelength_div_twice_aperture (Ns l0 fs : ℝ) (hNs : 0 < Ns) (hl0 : 0 < l0) (hfs : 0 < fs) :
    deriv (fun Ns ↦ √(Ns * l0 * fs)) Ns = l0 / (2 * √(Ns * l0 * fs) / fs) := by
  have hder : HasDerivAt (fun Ns ↦ √(Ns * l0 * fs)) _ Ns :=
    (((hasDerivAt_id' _).mul_const l0).mul_const fs).sqrt (by positivity)
  rw [hder.deriv]
  field_simp

/-- For a positive fractional frequency offset a and a positive fractional gap error b, the fractional defocus (1 + a)/(1 + b) − 1 equals (a − b)/(1 + b). -/
theorem defocus_from_frequency_offset_and_gap_error (b a : ℝ) (hb : 0 < b) (ha : 0 < a) :
    (1 + a) / (1 + b) - 1 = (a - b) / (1 + b) := by
  field_simp
  ring

/-- The squared rim radius of the corrected plate, (fs + Ns·l0/2)² − fs², equals the Fresnel value Ns·l0·fs plus Ns²·l0²/4. -/
theorem corrected_plate_rim_radius_squared (Ns l0 fs : ℝ) (hNs : 0 < Ns) (hl0 : 0 < l0) (hfs : 0 < fs) :
    (fs + Ns * l0 / 2) ^ 2 - fs ^ 2 = Ns * l0 * fs + Ns ^ 2 * l0 ^ 2 / 4 := by
  ring

/-- The excess √(r² + z²) − z of the path from radius r over the axial path changes with z at the rate z/√(r² + z²) − 1, the cosine of the ray's angle to the axis minus one. -/
theorem excess_path_derivative_in_substrate_distance (r z : ℝ) (hr : 0 < r) (hz : 0 < z) :
    deriv (fun z ↦ √(r ^ 2 + z ^ 2) - z) z = z / √(r ^ 2 + z ^ 2) - 1 := by
  have hder : HasDerivAt (fun z ↦ √(r ^ 2 + z ^ 2) - z) _ z :=
    ((((hasDerivAt_id' _).fun_pow 2).const_add (r ^ 2)).sqrt (by positivity)).fun_sub (hasDerivAt_id' _)
  rw [hder.deriv]
  ring

/-- For the corrected plate, the displacement l0/(4·(1 − cos θ)), which to first order gives a quarter-wave path error at the rim, equals fs/(2·Ns) + l0/4. -/
theorem corrected_plate_quarter_wave_depth_of_focus (Ns l0 fs : ℝ) (hNs : 0 < Ns) (hl0 : 0 < l0) (hfs : 0 < fs)
    (hne : 4 * (1 - fs / (fs + Ns * l0 / 2)) ≠ 0) :
    l0 / (4 * (1 - fs / (fs + Ns * l0 / 2))) = fs / (2 * Ns) + l0 / 4 := by
  field_simp
  ring

end FocalShiftDefocusAndDepthOf
